import Mathlib

/-!
# Rate equations of a bistable defect under periodic bias pulses

The M centre in irradiated 4H-SiC is modelled as a defect with two configurations, A and B. It sits in the depletion region of a diode whose bias alternates between a filling time, in which carriers are captured, and an empty time, in which the region is depleted. During filling, defects in A convert to B at the constant rate a, and B does not convert. During the empty time, defects in B convert to A at the constant rate b, and A does not convert. Rates are conversion probabilities per unit time, and all defects have the same a and b. In each theorem, t is the time since the start of the interval considered (filling or empty time), and x is the fraction of defects in A at that start.
-/

open Real

namespace RateEquationsOfABistableDefect

/-- During filling, let the fraction in A be x·exp(−a·t). Its time derivative is then −a times this fraction. -/
theorem filling_decay_satisfies_rate_equation (a t x : ℝ) (ha : 0 < a) (ht : 0 < t) (hx : 0 < x) :
    deriv (fun t ↦ x * exp ((-a) * t)) t = (-a) * x * exp ((-a) * t) := by
  have hder : HasDerivAt (fun t ↦ x * exp ((-a) * t)) _ t :=
    ((hasDerivAt_id' _).const_mul (-a)).exp.const_mul x
  rw [hder.deriv]
  ring

/-- During the empty time, let the fraction in A be 1 − (1 − x)·exp(−b·t). Its time derivative is then b times the fraction in B, (1 − x)·exp(−b·t). -/
theorem empty_time_recovery_satisfies_rate_equation (b t x : ℝ) (hb : 0 < b) (ht : 0 < t) (hx : 0 < x) :
    deriv (fun t ↦ 1 - (1 - x) * exp ((-b) * t)) t = b * (1 - x) * exp ((-b) * t) := by
  have hder : HasDerivAt (fun t ↦ 1 - (1 - x) * exp ((-b) * t)) _ t :=
    (((hasDerivAt_id' _).const_mul (-b)).exp.const_mul (1 - x)).const_sub 1
  rw [hder.deriv]
  ring

end RateEquationsOfABistableDefect
